import Mathlib

/-!
# Van der Waals force and potential energy of a cantilever-mounted sphere above a film

A rigid, smooth sphere of radius rr on an undamped harmonic cantilever of spring constant kk oscillates normal to a flat film, treated as a half-space. The gap between the surfaces is z, and forces count as positive away from the film. The premises are the nonretarded van der Waals energy per unit area of two half-spaces, −hh/(12πz²), with Hamaker constant hh; the Derjaguin approximation for z ≪ rr, which multiplies this energy by 2π·rr to give the force; and no electrostatic force. The positive coefficient c stands for hh·rr/6, so the force is −c/z². The closest approach is p, the amplitude (half the peak-to-peak excursion) is a, and the widest gap is p + 2a. The spring is relaxed at the gap zz, and the potential energy is U(z) = kk·(z − zz)²/2 − c/z.
-/

open Real

namespace VanDerWaalsForceAndPotential

/-- The van der Waals energy per unit area, −hh/(12πz²), multiplied by the Derjaguin factor 2π·rr, equals −(hh·rr/6)/z². -/
theorem derjaguin_force_is_inverse_square (z hh rr : ℝ) (hz : 0 < z) (hhh : 0 < hh) (hrr : 0 < rr) :
    2 * π * rr * ((-hh) / (12 * π * z ^ 2)) = (-(hh * rr / 6)) / z ^ 2 := by
  field_simp
  ring

/-- At a positive gap z, minus the derivative of the potential energy −c/z with respect to z is the attractive force −c/z². -/
theorem van_der_waals_force_from_potential (z c : ℝ) (hz : 0 < z) (hc : 0 < c) :
    -deriv (fun z ↦ (-c) / z) z = (-c) / z ^ 2 := by
  have hder : HasDerivAt (fun z ↦ (-c) / z) _ z :=
    (hasDerivAt_const _ (-c)).fun_div (hasDerivAt_id' _) (by positivity)
  rw [hder.deriv]
  ring

/-- If the spring is relaxed at zz = p + a + c/(kk·p·(p + 2a)), the potential energy U has the same value at the closest approach p and at the widest gap p + 2a. -/
theorem potential_energy_equal_at_closest_and_widest_gap (p a c kk zz : ℝ) (hp : 0 < p) (ha : 0 < a) (hc : 0 < c) (hkk : 0 < kk)
    (ezz : zz = p + a + c / (kk * p * (p + 2 * a))) :
    kk * (p - zz) ^ 2 / 2 - c / p = kk * (p + 2 * a - zz) ^ 2 / 2 - c / (p + 2 * a) := by
  subst ezz
  field_simp
  ring

/-- If the spring is relaxed at zz = p + a + c/(kk·p·(p + 2a)), then at any positive gap z the difference U(p) − U(z) equals kk·(z − p)·(p + 2a − z)·(1 − u)/2, where u = 2c/(kk·p·(p + 2a)·z). -/
theorem potential_energy_difference_factorises (z p a c kk zz : ℝ) (hz : 0 < z) (hp : 0 < p) (ha : 0 < a) (hc : 0 < c) (hkk : 0 < kk)
    (ezz : zz = p + a + c / (kk * p * (p + 2 * a))) :
    kk * (p - zz) ^ 2 / 2 - c / p - (kk * (z - zz) ^ 2 / 2 - c / z) = kk * (z - p) * (p + 2 * a - z) * (1 - 2 * c / (kk * p * (p + 2 * a) * z)) / 2 := by
  subst ezz
  field_simp
  ring

end VanDerWaalsForceAndPotential
